import Mathlib

/-!
# Spherical-cap islands at first contact: mean thickness and cap height

A deposit on a planar substrate consists of equal spherical caps, centred on a square lattice of spacing L, with no deposit between them. The caps grow at a constant contact angle θ, measured through the deposit, with 0 < θ ≤ π/2. The variable t stands for tan(θ/2).

Neighbouring caps first touch when their base radius is L/2. At this stage the height of each cap at its centre is L t/2, and the mean thickness of the deposit, which is its volume divided by the total substrate area, is π L t (3 + t²)/48.
-/

open Real

namespace SphericalCapIslandsAtFirstContact

/-- The derivative of the mean thickness at first contact with respect to t, at fixed lattice spacing, is π L (1 + t²)/16. -/
theorem deriv_mean_thickness_at_first_contact (L t : ℝ) (hL : 0 < L) (ht : 0 < t) :
    deriv (fun t ↦ π * L * t * (3 + t ^ 2) / 48) t = π * L * (1 + t ^ 2) / 16 := by
  have hder : HasDerivAt (fun t ↦ π * L * t * (3 + t ^ 2) / 48) _ t :=
    (((hasDerivAt_id' _).const_mul (π * L)).fun_mul (((hasDerivAt_id' _).fun_pow 2).const_add 3)).div_const 48
  rw [hder.deriv]
  ring

/-- At first contact, the ratio of the cap height to the mean thickness is 24/(π (3 + t²)). -/
theorem cap_height_div_mean_thickness_at_first_contact (L t : ℝ) (hL : 0 < L) (ht : 0 < t) :
    L * t / 2 / (π * L * t * (3 + t ^ 2) / 48) = 24 / (π * (3 + t ^ 2)) := by
  field_simp
  ring

end SphericalCapIslandsAtFirstContact
